import Mathlib

/-!
# Critical speed of a receding contact line in the de Gennes wedge model

A contact line recedes at speed U over a flat solid. The liquid is a thin Newtonian wedge in lubrication flow, with no slip, a stress-free surface and zero net flux, neglecting inertia and gravity. Velocities are in the line's frame, positive into the liquid; the solid moves at −U. Here z is the height above the solid, hh the local thickness, et the viscosity, g the surface tension, th the dynamic and tr the static receding contact angle (small, in radians), and s = th/tr. La is the natural logarithm of the ratio of outer to inner cutoff length. Per unit line length, the viscous drag is 3·et·La·U/th and the driving force (capillary force less pinning) is g·(tr²−th²)/2. Their balance gives the speed law U = g·th·(tr²−th²)/(6·et·La), whose maximum, the critical speed, lies at th = tr/√3.
-/

open Real

namespace CriticalSpeedOfARecedingContact

/-- Inserting the zero-flux pressure gradient dp/dx = −3·et·U/hh², with x along the solid into the liquid, into the lubrication profile −U + (dp/dx)·(z² − 2·hh·z)/(2·et) gives the velocity U·(−1 + 3z/hh − 3z²/(2·hh²)). -/
theorem wedge_velocity_profile_from_pressure_gradient (z hh U et : ℝ) (hz : 0 < z) (hhh : 0 < hh) (hU : 0 < U) (het : 0 < et) :
    (-U) + (-3) * et * U / hh ^ 2 * (z ^ 2 - 2 * hh * z) / (2 * et) = U * ((-1) + 3 * z / hh - 3 * z ^ 2 / (2 * hh ^ 2)) := by
  field_simp
  ring

/-- At the free surface z = hh, the wedge velocity profile takes the value U/2. -/
theorem free_surface_velocity_is_half_receding_speed (hh U : ℝ) (hhh : 0 < hh) (hU : 0 < U) :
    U * ((-1) + 3 * hh / hh - 3 * hh ^ 2 / (2 * hh ^ 2)) = U / 2 := by
  field_simp
  ring

/-- At the speed U = g·th·(tr² − th²)/(6·et·La), the viscous drag 3·et·La·U/th equals the driving force g·(tr² − th²)/2. -/
theorem drag_equals_driving_force_under_speed_law (et th tr g La : ℝ) (het : 0 < et) (hth : 0 < th) (htr : 0 < tr) (hg : 0 < g)
    (hLa : 0 < La) :
    3 * et * La * (g * th * (tr ^ 2 - th ^ 2) / (6 * et * La)) / th = g * (tr ^ 2 - th ^ 2) / 2 := by
  field_simp
  ring

/-- At the critical angle th = tr/√3, the speed law gives the value g·tr³/(9√3·et·La). -/
theorem speed_at_critical_angle (et tr g La : ℝ) (het : 0 < et) (htr : 0 < tr) (hg : 0 < g) (hLa : 0 < La) :
    g * (tr / √3) * (tr ^ 2 - (tr / √3) ^ 2) / (6 * et * La) = g * tr ^ 3 / (9 * √3 * et * La) := by
  field_simp
  rw [Real.sq_sqrt (by positivity)]
  ring

/-- At the critical angle th = tr/√3, the driving force per unit length of the line is g·tr²/3. -/
theorem driving_force_at_critical_angle (tr g : ℝ) (htr : 0 < tr) (hg : 0 < g) :
    g * (tr ^ 2 - (tr / √3) ^ 2) / 2 = g * tr ^ 2 / 3 := by
  field_simp
  rw [Real.sq_sqrt (by positivity)]
  ring

/-- The speed law at the angle th = s·tr, divided by the critical speed g·tr³/(9√3·et·La), equals (3√3/2)·s·(1 − s²). -/
theorem reduced_speed_is_cubic_in_reduced_angle (et tr g La s : ℝ) (het : 0 < et) (htr : 0 < tr) (hg : 0 < g) (hLa : 0 < La) (hs : 0 < s) :
    g * (s * tr) * (tr ^ 2 - (s * tr) ^ 2) / (6 * et * La) / (g * tr ^ 3 / (9 * √3 * et * La)) = 3 * √3 * s * (1 - s ^ 2) / 2 := by
  field_simp
  ring

end CriticalSpeedOfARecedingContact
